import Mathlib

/-!
# Sensitivities of the surface rate law for silicon growth from silane

Silicon grows from silane in two surface steps with randomly occupied sites. Silane adsorbs irreversibly on two vacant sites, adding one Si atom to the film, two adsorbed H atoms and one H₂ to the gas. Pairs of adsorbed H atoms desorb reversibly as H₂. At steady hydrogen coverage θ, the rates q1·s·(1 − θ)² and q2·(θ² − (g/Kq)·(1 − θ)²) are equal. Here q1 and q2 are the forward rate constants of adsorption and desorption, s and g the silane and hydrogen concentrations at the surface, and Kq the equilibrium constant of desorption. The ratio θ/(1 − θ) is ys = √(q1·s/q2 + g/Kq), and the growth rate is Rs = q1·s/(1 + ys)². Further, As = (q1·s/q2)/(ys·(1 + ys)), Bs = (g/Kq)/(ys·(1 + ys)), and lam is a positive scaling factor. A sensitivity is ∂ln Rs/∂ln x, with x one of q1, q2, s, g and the others and Kq fixed.
-/

open Real

namespace SensitivitiesOfTheSurfaceRateLaw

/-- The sensitivity of the growth rate to the rate constant of silane adsorption is 1 − As. -/
theorem growth_rate_sensitivity_to_adsorption_constant (q1 q2 s g Kq ys As Rs : ℝ) (hq1 : 0 < q1) (hq2 : 0 < q2) (hs : 0 < s) (hg : 0 < g)
    (hKq : 0 < Kq) (eys : ys = √(q1 * s / q2 + g / Kq))
    (eAs : As = q1 * s / q2 / (ys * (1 + ys))) (eRs : Rs = q1 * s / (1 + ys) ^ 2) :
    q1 * deriv (fun q1 ↦ q1 * s / (1 + √(q1 * s / q2 + g / Kq)) ^ 2) q1 / Rs = 1 - As := by
  subst eRs eAs eys
  have hder : HasDerivAt (fun q1 ↦ q1 * s / (1 + √(q1 * s / q2 + g / Kq)) ^ 2) _ q1 :=
    ((hasDerivAt_id' _).mul_const s).fun_div (((((((hasDerivAt_id' _).mul_const s).div_const q2).add_const (g / Kq)).sqrt (by positivity)).const_add 1).fun_pow 2) (by positivity)
  rw [hder.deriv]
  field_simp
  ring

/-- The sensitivity of the growth rate to the forward rate constant of hydrogen desorption, at fixed equilibrium constant, is As. -/
theorem growth_rate_sensitivity_to_desorption_constant (q1 q2 s g Kq ys As Rs : ℝ) (hq1 : 0 < q1) (hq2 : 0 < q2) (hs : 0 < s) (hg : 0 < g)
    (hKq : 0 < Kq) (eys : ys = √(q1 * s / q2 + g / Kq))
    (eAs : As = q1 * s / q2 / (ys * (1 + ys))) (eRs : Rs = q1 * s / (1 + ys) ^ 2) :
    q2 * deriv (fun q2 ↦ q1 * s / (1 + √(q1 * s / q2 + g / Kq)) ^ 2) q2 / Rs = As := by
  subst eRs eAs eys
  have hder : HasDerivAt (fun q2 ↦ q1 * s / (1 + √(q1 * s / q2 + g / Kq)) ^ 2) _ q2 :=
    (hasDerivAt_const _ (q1 * s)).fun_div ((((((hasDerivAt_const _ (q1 * s)).fun_div (hasDerivAt_id' _) (by positivity)).add_const (g / Kq)).sqrt (by positivity)).const_add 1).fun_pow 2) (by positivity)
  rw [hder.deriv]
  field_simp
  ring

/-- The sensitivity of the growth rate to the silane concentration at the surface is 1 − As. -/
theorem growth_rate_sensitivity_to_silane_concentration (q1 q2 s g Kq ys As Rs : ℝ) (hq1 : 0 < q1) (hq2 : 0 < q2) (hs : 0 < s) (hg : 0 < g)
    (hKq : 0 < Kq) (eys : ys = √(q1 * s / q2 + g / Kq))
    (eAs : As = q1 * s / q2 / (ys * (1 + ys))) (eRs : Rs = q1 * s / (1 + ys) ^ 2) :
    s * deriv (fun s ↦ q1 * s / (1 + √(q1 * s / q2 + g / Kq)) ^ 2) s / Rs = 1 - As := by
  subst eRs eAs eys
  have hder : HasDerivAt (fun s ↦ q1 * s / (1 + √(q1 * s / q2 + g / Kq)) ^ 2) _ s :=
    ((hasDerivAt_id' _).const_mul q1).fun_div (((((((hasDerivAt_id' _).const_mul q1).div_const q2).add_const (g / Kq)).sqrt (by positivity)).const_add 1).fun_pow 2) (by positivity)
  rw [hder.deriv]
  field_simp
  ring

/-- The sensitivity of the growth rate to the hydrogen concentration at the surface is −Bs. -/
theorem growth_rate_sensitivity_to_hydrogen_concentration (q1 q2 s g Kq ys Bs Rs : ℝ) (hq1 : 0 < q1) (hq2 : 0 < q2) (hs : 0 < s) (hg : 0 < g)
    (hKq : 0 < Kq) (eys : ys = √(q1 * s / q2 + g / Kq)) (eBs : Bs = g / Kq / (ys * (1 + ys)))
    (eRs : Rs = q1 * s / (1 + ys) ^ 2) :
    g * deriv (fun g ↦ q1 * s / (1 + √(q1 * s / q2 + g / Kq)) ^ 2) g / Rs = -Bs := by
  subst eRs eBs eys
  have hder : HasDerivAt (fun g ↦ q1 * s / (1 + √(q1 * s / q2 + g / Kq)) ^ 2) _ g :=
    (hasDerivAt_const _ (q1 * s)).fun_div ((((((hasDerivAt_id' _).div_const Kq).const_add (q1 * s / q2)).sqrt (by positivity)).const_add 1).fun_pow 2) (by positivity)
  rw [hder.deriv]
  field_simp
  ring

/-- Multiplying both rate constants by lam, at unchanged surface gas concentrations and equilibrium constant, multiplies the growth rate by lam. -/
theorem growth_rate_scales_with_both_rate_constants (q1 q2 s g Kq lam ys Rs : ℝ) (hq1 : 0 < q1) (hq2 : 0 < q2) (hs : 0 < s) (hg : 0 < g)
    (hKq : 0 < Kq) (hlam : 0 < lam) (eys : ys = √(q1 * s / q2 + g / Kq))
    (eRs : Rs = q1 * s / (1 + ys) ^ 2) :
    lam * q1 * s / (1 + √(lam * q1 * s / (lam * q2) + g / Kq)) ^ 2 = lam * Rs := by
  subst eRs eys
  field_simp

end SensitivitiesOfTheSurfaceRateLaw
